import Mathlib

/-!
# Silicon cost and chiplet size with die-to-die links

A processor is split into equal chiplets, each with a useful area x and an additional area for die-to-die links. A defect anywhere on a chiplet, links included, makes it unusable, and only good chiplets are assembled. The yield follows Poisson statistics: it is exp(−d·A) for a chiplet of total area A, where d is the mean number of defects per unit area. The silicon cost is the average wafer area used per unit of useful area on good chiplets, A/(x·yield), with saw lanes, wafer edge, test and packaging left out. Two models of the link area occur. Either it is a constant fraction f of the useful area, so that A = (1 + f)·x, or it is a fixed area b on every chiplet, so that A = x + b.
-/

open Real

namespace SiliconCostAndChipletSizeWith

/-- If the link area is a constant fraction f of the useful area, the derivative of the logarithm of the silicon cost with respect to the useful area x is d·(1 + f). -/
theorem deriv_log_cost_of_constant_link_fraction (x d f : ℝ) (hx : 0 < x) (hd : 0 < d) (hf : 0 < f) :
    deriv (fun x ↦ log ((1 + f) * exp (d * (1 + f) * x))) x = d * (1 + f) := by
  have hder : HasDerivAt (fun x ↦ log ((1 + f) * exp (d * (1 + f) * x))) _ x :=
    (((hasDerivAt_id' _).const_mul (d * (1 + f))).exp.const_mul (1 + f)).log (by positivity)
  rw [hder.deriv]
  field_simp

/-- For a fixed link area b, the link fraction is b/x and its derivative with respect to x is −b/x². The constant-fraction term d·(1 + b/x) and the term from the changing fraction add up to d − b/(x·(x + b)). -/
theorem constant_fraction_term_add_fraction_change_term (x b d : ℝ) (hx : 0 < x) (hb : 0 < b) (hd : 0 < d) :
    d * (1 + b / x) - b / x ^ 2 * (1 / (1 + b / x) + d * x) = d - b / (x * (x + b)) := by
  field_simp
  ring

/-- If every chiplet carries the same link area b, the derivative of the logarithm of the silicon cost with respect to the useful area x is (d·x·(x + b) − b)/(x·(x + b)). -/
theorem deriv_log_cost_of_fixed_link_area (x b d : ℝ) (hx : 0 < x) (hb : 0 < b) (hd : 0 < d) :
    deriv (fun x ↦ log ((1 + b / x) * exp (d * (x + b)))) x = (d * x * (x + b) - b) / (x * (x + b)) := by
  have hder : HasDerivAt (fun x ↦ log ((1 + b / x) * exp (d * (x + b)))) _ x :=
    ((((hasDerivAt_const _ b).fun_div (hasDerivAt_id' _) (by positivity)).const_add 1).fun_mul (((hasDerivAt_id' _).add_const b).const_mul d).exp).log (by positivity)
  rw [hder.deriv]
  field_simp
  ring

end SiliconCostAndChipletSizeWith
